import Mathlib

/-!
# Prefactors in the ladder approximation for two particles bound by a massless quantum

Two scalars of masses m1, m2 exchange a massless scalar, with coupling product 16π·m1·m2·al, where al is the Coulomb coupling α (ħ = c = 1). For orbital angular momentum n − 1, the Wick-rotated ladder Bethe–Salpeter equation reduces to a one-variable integral equation. Its prefactor collects the coupling product, 1/(16π²n(n + 1)) from the four-momentum integral, n + 1 from Feynman's formula, and 1/(2·m1·m2) from a change of variable.

For nonrelativistic constituents, retardation is treated to first order. Here kk is the magnitude of the exchanged three-momentum, 4π·kk²/(2π)³ the radial measure, and 2π·al/kk the strength of the exchange. The positive number z stands for a value of h − E, with h the pair's Hamiltonian while the quantum is in flight and E the unperturbed energy. Each time ordering contributes 1/kk − 1/(kk + z), the retarded exchange with its instantaneous part subtracted.
-/

open Real

namespace PrefactorsInTheLadderApproximationFor

/-- For positive n, al, m1 and m2, the factors collected in reducing the ladder equation to one variable multiply to al/(2πn), which contains neither mass. -/
theorem masses_cancel_in_reduced_ladder_prefactor (n al m1 m2 : ℝ) (hn : 0 < n) (hal : 0 < al) (hm1 : 0 < m1) (hm2 : 0 < m2) :
    16 * π * m1 * m2 * al * (n + 1) / (16 * π ^ 2 * n * (n + 1)) / (2 * m1 * m2) = al / (2 * π * n) := by
  field_simp

/-- For positive z, al and kk, the product of the radial measure, the exchange strength 2π·al/kk and the difference 1/kk − 1/(kk + z) equals (al/π)·z/(kk + z). -/
theorem retardation_integrand_per_time_ordering (z al kk : ℝ) (hz : 0 < z) (hal : 0 < al) (hkk : 0 < kk) :
    4 * π * kk ^ 2 / (2 * π) ^ 3 * (2 * π * al / kk) * (1 / kk - 1 / (kk + z)) = al / π * z / (kk + z) := by
  field_simp
  ring

end PrefactorsInTheLadderApproximationFor
